import Mathlib

/-!
# Bruggeman's symmetric effective medium: algebraic steps

A composite consists of isotropic grains that are small compared with the wavelength. Each grain is treated as lying in a homogeneous effective medium of relative permittivity em. The number dim is 3 for spherical grains and 2 for long circular cylinders with the field perpendicular to their axes. A grain of relative permittivity ei then has a uniform inner field, equal to the far field times dim·em/(ei + (dim − 1)·em). Bruggeman's condition says that the terms (ei − em)/(ei + (dim − 1)·em), weighted with the volume fractions of the components, sum to zero. For two components, e1 and e2 are the relative permittivities, f is the volume fraction of component 1 and 1 − f that of component 2, and Bd = (dim·f − 1)·e1 + (dim·(1 − f) − 1)·e2.
-/

open Real

namespace BruggemanSSymmetricEffectiveMediumAlgebraic

/-- The ratio of the field inside a grain to the far field equals one minus the grain's unweighted term in Bruggeman's condition. -/
theorem inner_field_ratio_eq_one_sub_bruggeman_term (ei em dim : ℝ) (hei : 0 < ei) (hem : 0 < em) (hdim : 0 < dim)
    (hne : ei + (dim - 1) * em ≠ 0) :
    1 - (ei - em) / (ei + (dim - 1) * em) = dim * em / (ei + (dim - 1) * em) := by
  grind

/-- For two components, the weighted sum in Bruggeman's condition, multiplied by both denominators, equals the quadratic polynomial e1·e2 + Bd·em − (dim − 1)·em² in the effective permittivity. -/
theorem two_component_bruggeman_sum_cleared_eq_quadratic (em e1 e2 dim f Bd : ℝ) (hem : 0 < em) (he1 : 0 < e1) (he2 : 0 < e2) (hdim : 0 < dim)
    (hf : 0 < f) (eBd : Bd = (dim * f - 1) * e1 + (dim * (1 - f) - 1) * e2) :
    f * (e1 - em) * (e2 + (dim - 1) * em) + (1 - f) * (e2 - em) * (e1 + (dim - 1) * em) = e1 * e2 + Bd * em - (dim - 1) * em ^ 2 := by
  subst eBd
  ring

end BruggemanSSymmetricEffectiveMediumAlgebraic
